import Mathlib

/-!
# Camel's-back conduction band: slope of the double well and rescaled Boltzmann exponent

Independent electrons occupy a conduction band with a camel's back: along the z direction in wave-vector space, the energy has two equal minima separated by a low maximum. The longitudinal energy is taken to be U(kz) = bb·(kz² − kk²)², where kz is the wave-vector component measured from the maximum, bb > 0 is the quartic coefficient, and kk > 0 is the distance from the maximum to either minimum. The barrier height is Eb = bb·kk⁴.

At temperature T, y = Eb/(kB·T) > 0 is the ratio of barrier height to thermal energy, with kB Boltzmann's constant. The effective density of states involves an integral of the Boltzmann factor exp(−U/(kB·T)) = exp(−y·(u² − 1)²) over u = kz/kk. The variable v is the rescaled displacement from the minimum at u = 1, defined by u = 1 + v/(2√y).
-/

open Real

namespace CamelSBackConductionBandSlope

/-- The derivative of the longitudinal band energy bb·(kz² − kk²)² with respect to kz is 4·bb·kz·(kz² − kk²). -/
theorem deriv_longitudinal_energy (kz bb kk : ℝ) (hbb : 0 < bb) (hkk : 0 < kk) :
    deriv (fun kz ↦ bb * (kz ^ 2 - kk ^ 2) ^ 2) kz = 4 * bb * kz * (kz ^ 2 - kk ^ 2) := by
  have hder : HasDerivAt (fun kz ↦ bb * (kz ^ 2 - kk ^ 2) ^ 2) _ kz :=
    ((((hasDerivAt_id' _).fun_pow 2).sub_const (kk ^ 2)).fun_pow 2).const_mul bb
  rw [hder.deriv]
  ring

/-- Under the substitution u = 1 + v/(2√y), the longitudinal energy in units of the thermal energy, y·(u² − 1)², equals v²·(1 + v/(4√y))². -/
theorem boltzmann_exponent_in_rescaled_displacement (v y : ℝ) (hy : 0 < y) :
    y * ((1 + v / (2 * √y)) ^ 2 - 1) ^ 2 = v ^ 2 * (1 + v / (4 * √y)) ^ 2 := by
  grind

end CamelSBackConductionBandSlope
